import Mathlib

/-!
# Solute segregation to grain boundaries in a nanocrystalline metal film

A nanocrystalline film of metal A contains a solute B that is at equilibrium between grains and grain boundaries. A and B mix ideally on the grain sites and, separately, on the boundary sites, which are all alike. The segregation energy E, the boundary free energy γ₀ of pure A and the number Γₛ of boundary sites per boundary area are constant.

x is the fraction of grain sites held by B, and q = exp(E/kT). The fraction of boundary sites held by B is then q·x/(1 + (q − 1)·x), the McLean isotherm. p = exp(γ₀/(Γₛ·kT)), and (p − 1)/(q − 1) is the value of x at which the boundary free energy is zero.
-/

open Real

namespace SoluteSegregationToGrainBoundariesIn

/-- With the boundary occupation given by the McLean isotherm, the solute fraction on the boundary sites exceeds that in the grains by (q − 1)·x·(1 − x)/(1 + (q − 1)·x). -/
theorem boundary_solute_fraction_sub_grain_fraction (x q : ℝ) (hx : 0 < x) (hq : 0 < q) (hne : 1 + (q - 1) * x ≠ 0) :
    q * x / (1 + (q - 1) * x) - x = (q - 1) * x * (1 - x) / (1 + (q - 1) * x) := by
  grind

/-- At the grain composition x = (p − 1)/(q − 1), where the boundary free energy is zero, the difference between the solute fractions on the boundary sites and in the grains is (1 − x)·(1 − 1/p). -/
theorem solute_fraction_difference_at_zero_boundary_energy (q p : ℝ) (hq : 0 < q) (hp : 0 < p) (hne : 1 + (q - 1) * ((p - 1) / (q - 1)) ≠ 0)
    (hne1 : q - 1 ≠ 0) :
    q * ((p - 1) / (q - 1)) / (1 + (q - 1) * ((p - 1) / (q - 1))) - (p - 1) / (q - 1) = (1 - (p - 1) / (q - 1)) * (1 - 1 / p) := by
  grind

/-- The derivative of the boundary solute fraction with respect to the grain solute fraction x, along the McLean isotherm, is q/(1 + (q − 1)·x)². -/
theorem deriv_mclean_isotherm (x q : ℝ) (hx : 0 < x) (hq : 0 < q) (hne : 1 + (q - 1) * x ≠ 0)
    (hne1 : (1 + (q - 1) * x) ^ 2 ≠ 0) :
    deriv (fun x ↦ q * x / (1 + (q - 1) * x)) x = q / (1 + (q - 1) * x) ^ 2 := by
  have hder : HasDerivAt (fun x ↦ q * x / (1 + (q - 1) * x)) _ x :=
    ((hasDerivAt_id' _).const_mul q).fun_div (((hasDerivAt_id' _).const_mul (q - 1)).const_add 1) hne
  rw [hder.deriv]
  ring

end SoluteSegregationToGrainBoundariesIn
